import Mathlib

/-!
# Ewald stress of an hcp ion lattice: derivatives of the axial stress and of the stress anisotropy

An infinite hexagonal close-packed crystal has two point ions of charge +Ze per cell of volume Ω, in a uniform neutralising background. Its lattice constants are a and c, with z along c. The Ewald (Coulomb) energy per cell E gives the stresses σ_ab = Ω⁻¹ ∂E/∂ε_ab under strain ε, with σ_xx = σ_yy.

The dimensionless axial stress is f_z = Ωσ_zz·a/(KZ²), where K = e²/(4πε₀). The variable y stands for (2π/√3)·c/a. A sum over layers, truncated after the e^(−2y) term and taken here as given, yields the approximation f_z ≈ y[1/6 + 6e^(−y) − 12e^(−√3·y) − 18e^(−2y)].

X stands for σ_xx and Y for σ_zz, so 2X + Y is the trace of the stress. The stress anisotropy ρ = (Y − X)/(2X + Y) depends on c/a alone, not on Z or Ω.
-/

open Real

namespace EwaldStressOfAnHcpIon

/-- For y > 0, the derivative of the truncated layer sum for the axial stress f_z with respect to y is 1/6 − 6(y − 1)e^(−y) + 12(√3·y − 1)e^(−√3·y) + 18(2y − 1)e^(−2y). -/
theorem deriv_truncated_layer_sum_axial_stress (y : ℝ) (hy : 0 < y) :
    deriv (fun y ↦ y * (1 / 6 + 6 * exp (-y) - 12 * exp ((-√3) * y) - 18 * exp ((-2) * y))) y = 1 / 6 - 6 * (y - 1) * exp (-y) + 12 * (√3 * y - 1) * exp ((-√3) * y) + 18 * (2 * y - 1) * exp ((-2) * y) := by
  have hder : HasDerivAt (fun y ↦ y * (1 / 6 + 6 * exp (-y) - 12 * exp ((-√3) * y) - 18 * exp ((-2) * y))) _ y :=
    (hasDerivAt_id' _).fun_mul (((((hasDerivAt_id' _).fun_neg.exp.const_mul 6).const_add (1 / 6)).fun_sub (((hasDerivAt_id' _).const_mul (-√3)).exp.const_mul 12)).fun_sub (((hasDerivAt_id' _).const_mul (-2)).exp.const_mul 18))
  rw [hder.deriv]
  ring

/-- For positive stresses, the derivative of the anisotropy ρ with respect to σ_zz at fixed σ_xx is 3σ_xx/(2σ_xx + σ_zz)². -/
theorem deriv_stress_anisotropy_wrt_axial_stress (X Y : ℝ) (hX : 0 < X) (hY : 0 < Y) :
    deriv (fun Y ↦ (Y - X) / (2 * X + Y)) Y = 3 * X / (2 * X + Y) ^ 2 := by
  have hder : HasDerivAt (fun Y ↦ (Y - X) / (2 * X + Y)) _ Y :=
    ((hasDerivAt_id' _).sub_const X).fun_div ((hasDerivAt_id' _).const_add (2 * X)) (by positivity)
  rw [hder.deriv]
  ring

/-- For positive stresses, the derivative of the anisotropy ρ with respect to the in-plane stress σ_xx = σ_yy at fixed σ_zz is −3σ_zz/(2σ_xx + σ_zz)². -/
theorem deriv_stress_anisotropy_wrt_in_plane_stress (X Y : ℝ) (hX : 0 < X) (hY : 0 < Y) :
    deriv (fun X ↦ (Y - X) / (2 * X + Y)) X = (-3) * Y / (2 * X + Y) ^ 2 := by
  have hder : HasDerivAt (fun X ↦ (Y - X) / (2 * X + Y)) _ X :=
    ((hasDerivAt_id' _).const_sub Y).fun_div (((hasDerivAt_id' _).const_mul 2).add_const Y) (by positivity)
  rw [hder.deriv]
  ring

end EwaldStressOfAnHcpIon
